import Mathlib

/-!
# Magnetic-field asymmetry of nonlinear conductance in a chaotic billiard: algebra steps

A phase-coherent chaotic billiard at zero temperature has ideal leads to two contacts and one interior potential, coupled to a gate by a capacitance C. Φ is the part of the V² coefficient of the current that is odd in the magnetic field B. For many channels, to leading order, var Φ = (e³/2h)²(Cμ/C)²Δ²⟨T′²⟩⟨δ²⟩, where 1/Cμ = 1/C + Δ/e², T′ is the energy derivative of the transmission, δ = D₁(B) − D₁(−B), and D₁ is the density of states for carriers incident from contact 1.

n1 and n2 are the channel numbers N₁ and N₂, ns and nn their sum N, Dl the mean level spacing Δ, gs is γ = NΔ/2π, and l2 and ls are λ = N₁N₂/N. The scattering matrix is S = UV with S′ = iUQV, U and V random unitary, Q positive diagonal; s1 = Tr Q, s2 = Tr Q². x and y stand for iε₁/γ and iε₂/γ, with energy differences ε₁, ε₂, but are real variables here.
-/

open Real

namespace MagneticFieldAsymmetryOfNonlinearConductance

/-- The combination of Tr Q² and (Tr Q)² that arises in averaging T′² over the random unitary matrices equals 2λNκ/(N² − 1), where κ = Tr Q² − (Tr Q)²/N. -/
theorem unitary_average_in_terms_of_trace_variance (nn s1 s2 l2 : ℝ) (hnn : 0 < nn) (hs1 : 0 < s1) (hs2 : 0 < s2) (hl2 : 0 < l2)
    (hne : nn * (nn ^ 2 - 1) ≠ 0) (hne1 : nn ^ 2 - 1 ≠ 0) :
    2 * l2 * (s2 / nn + s2 / (nn * (nn ^ 2 - 1)) - s1 ^ 2 / (nn ^ 2 - 1)) = 2 * l2 * nn * (s2 - s1 ^ 2 / nn) / (nn ^ 2 - 1) := by
  field_simp
  ring

/-- With ⟨Tr Q²⟩ = 2N/(N² − 1) and ⟨(Tr Q)²⟩ = (N² + 1)/(N² − 1), both in units of (2π/Δ)², the combination ⟨Tr Q²⟩ − ⟨(Tr Q)²⟩/N equals 1/N. -/
theorem inverse_wishart_moments_combine_to_inverse_channel_number (nn : ℝ) (hnn : 0 < nn) (hne : nn ^ 2 - 1 ≠ 0) (hne1 : nn * (nn ^ 2 - 1) ≠ 0) :
    2 * nn / (nn ^ 2 - 1) - (nn ^ 2 + 1) / (nn * (nn ^ 2 - 1)) = 1 / nn := by
  field_simp
  ring

/-- Inserting ⟨T′²⟩ = 8π²N₁²N₂²/(N⁶Δ²) and ⟨δ²⟩ = 2N₁N₂/(N⁴Δ²) in ¼Δ²⟨T′²⟩⟨δ²⟩ gives 4π²N₁³N₂³/(N¹⁰Δ²). This is the leading variance of Φ in units of (e³/h)²(Cμ/C)². -/
theorem asymmetry_variance_from_channel_number_moments (n1 n2 Dl ns : ℝ) (hn1 : 0 < n1) (hn2 : 0 < n2) (hDl : 0 < Dl) (ens : ns = n1 + n2) :
    1 / 4 * Dl ^ 2 * (8 * π ^ 2 * n1 ^ 2 * n2 ^ 2 / (ns ^ 6 * Dl ^ 2)) * (2 * n1 * n2 / (ns ^ 4 * Dl ^ 2)) = 4 * π ^ 2 * n1 ^ 3 * n2 ^ 3 / (ns ^ 10 * Dl ^ 2) := by
  subst ens
  field_simp
  ring

/-- The contribution of trajectory pairs without an encounter, 1/((1 − x)(1 − y)), and that of pairs with one encounter, −(1 − x − y)/((1 − x)²(1 − y)²), add up to xy/((1 − x)²(1 − y)²). -/
theorem link_and_encounter_terms_combine (x y : ℝ) (hne : (1 - x) * (1 - y) ≠ 0) (hne1 : (1 - x) ^ 2 * (1 - y) ^ 2 ≠ 0) :
    1 / ((1 - x) * (1 - y)) - (1 - x - y) / ((1 - x) ^ 2 * (1 - y) ^ 2) = x * y / ((1 - x) ^ 2 * (1 - y) ^ 2) := by
  field_simp
  ring

/-- Inserting ⟨T′²⟩ = 2λ²/(N²γ²) and ⟨δ²⟩ = 2λ/(4π²Nγ²) in ¼Δ²⟨T′²⟩⟨δ²⟩, with γ = NΔ/2π and λ = N₁N₂/N, gives 4π²N₁³N₂³/(N¹⁰Δ²). -/
theorem asymmetry_variance_from_trajectory_moments (n1 n2 Dl ns gs ls : ℝ) (hn1 : 0 < n1) (hn2 : 0 < n2) (hDl : 0 < Dl) (ens : ns = n1 + n2)
    (egs : gs = ns * Dl / (2 * π)) (els : ls = n1 * n2 / ns) :
    1 / 4 * Dl ^ 2 * (2 * ls ^ 2 / (ns ^ 2 * gs ^ 2)) * (2 * ls / (4 * π ^ 2 * ns * gs ^ 2)) = 4 * π ^ 2 * n1 ^ 3 * n2 ^ 3 / (ns ^ 10 * Dl ^ 2) := by
  subst els egs ens
  field_simp
  ring

/-- For N₁ = N₂ = N/2 the channel factor N₁³N₂³/N¹⁰ equals 1/(64N⁴). -/
theorem channel_factor_for_equal_leads (nn : ℝ) (hnn : 0 < nn) :
    (nn / 2) ^ 6 / nn ^ 10 = 1 / (64 * nn ^ 4) := by
  field_simp
  ring

end MagneticFieldAsymmetryOfNonlinearConductance
